import Mathlib

/-!
# Two-current model of resistivity in a ferromagnetic metal

In a ferromagnetic metal line, spin-up and spin-down electrons carry current densities j↑ and j↓ in parallel, driven by one field E. The premises are E = ru·j↑ + m·(j↑ − j↓) and E = rd·j↓ + m·(j↓ − j↑). Here ru and rd are the channel resistivities, and m is the mixing resistivity, which describes momentum exchange between the channels. The resistivity of the line is rhoS = E/(j↑ + j↓), and shareS = j↑/(j↑ + j↓) is the spin-up share of the current.

For two impurities A and B, mixing is absent and their channel resistivities are assumed to add. The line has resistivity ra with A alone and rb with B alone; aa and ab are the corresponding ratios of spin-down to spin-up channel resistivity. With both impurities present, the channel resistivities are ruT (spin-up) and rdT (spin-down).
-/

open Real

namespace TwoCurrentModelOfResistivityIn

/-- The derivative of the line's resistivity with respect to the mixing resistivity m, at fixed ru and rd, is the square of (ru − rd)/(ru + rd + 4m). -/
theorem deriv_resistivity_wrt_mixing (ru rd m : ℝ) (hru : 0 < ru) (hrd : 0 < rd) (hm : 0 < m) :
    deriv (fun m ↦ (ru * rd + m * (ru + rd)) / (ru + rd + 4 * m)) m = (ru - rd) ^ 2 / (ru + rd + 4 * m) ^ 2 := by
  have hder : HasDerivAt (fun m ↦ (ru * rd + m * (ru + rd)) / (ru + rd + 4 * m)) _ m :=
    (((hasDerivAt_id' _).mul_const (ru + rd)).const_add (ru * rd)).fun_div (((hasDerivAt_id' _).const_mul 4).const_add (ru + rd)) (by positivity)
  rw [hder.deriv]
  ring

/-- When the spin-up channel carries the share shareS of the current, the heating power per volume divided by the square of the total current density equals the resistivity rhoS. -/
theorem normalized_heating_eq_resistivity (ru rd m rhoS shareS : ℝ) (hru : 0 < ru) (hrd : 0 < rd) (hm : 0 < m)
    (erhoS : rhoS = (ru * rd + m * (ru + rd)) / (ru + rd + 4 * m))
    (eshareS : shareS = (rd + 2 * m) / (ru + rd + 4 * m)) :
    ru * shareS ^ 2 + rd * (1 - shareS) ^ 2 + m * (2 * shareS - 1) ^ 2 = rhoS := by
  subst eshareS erhoS
  field_simp
  ring

/-- Without mixing, the resistivity with both impurities minus the sum of the resistivities with each alone equals (aa − ab)²·ra·rb / ((1 + aa)²·ab·ra + (1 + ab)²·aa·rb). This difference is the deviation from Matthiessen's rule. -/
theorem matthiessen_deviation_two_impurities (ra rb aa ab rdT ruT : ℝ) (hra : 0 < ra) (hrb : 0 < rb) (haa : 0 < aa) (hab : 0 < ab)
    (erdT : rdT = ra * (1 + aa) + rb * (1 + ab))
    (eruT : ruT = ra * (1 + aa) / aa + rb * (1 + ab) / ab) :
    ruT * rdT / (ruT + rdT) - ra - rb = (aa - ab) ^ 2 * ra * rb / ((1 + aa) ^ 2 * ab * ra + (1 + ab) ^ 2 * aa * rb) := by
  subst eruT erdT
  field_simp
  ring

end TwoCurrentModelOfResistivityIn
